import Mathlib

/-!
# Spark discharge of a capacitor under Toepler's law

An isolated metal tool of capacitance Cs discharges to a grounded part through a spark across an air gap of length ds. By Toepler's law the spark resistance is ks·ds/q, where q is the charge that has passed through the gap and ks is the Toepler constant. All other impedances are neglected, so the whole tool voltage Vs − q/Cs lies across the spark, where Vs is the tool voltage at q = 0. Ohm's law then gives the current dq/dt = q·(Vs − q/Cs)/(ks·ds). Time t is counted from a moment just after breakdown, g is the charge that has already passed at t = 0, and qs is the charge that has passed by time t.
-/

open Real

namespace SparkDischargeOfACapacitorUnder

/-- The logistic function Cs·Vs/(1 + (Cs·Vs/g − 1)·exp(−t·Vs/(ks·ds))) for the charge passed satisfies the spark's current equation at a time t > 0: its time derivative equals qs·(Vs − qs/Cs)/(ks·ds). -/
theorem logistic_charge_satisfies_spark_equation (Cs Vs ks ds g t qs : ℝ) (hCs : 0 < Cs) (hVs : 0 < Vs) (hks : 0 < ks) (hds : 0 < ds)
    (hg : 0 < g) (ht : 0 < t) (hne : 1 + (Cs * Vs / g - 1) * exp ((-t) * Vs / (ks * ds)) ≠ 0)
    (eqs : qs = Cs * Vs / (1 + (Cs * Vs / g - 1) * exp ((-t) * Vs / (ks * ds)))) :
    deriv (fun t ↦ Cs * Vs / (1 + (Cs * Vs / g - 1) * exp ((-t) * Vs / (ks * ds)))) t = qs * (Vs - qs / Cs) / (ks * ds) := by
  subst eqs
  have hder : HasDerivAt (fun t ↦ Cs * Vs / (1 + (Cs * Vs / g - 1) * exp ((-t) * Vs / (ks * ds)))) _ t :=
    (hasDerivAt_const _ (Cs * Vs)).fun_div (((((hasDerivAt_id' _).fun_neg.mul_const Vs).div_const (ks * ds)).exp.const_mul (Cs * Vs / g - 1)).const_add 1) hne
  rw [hder.deriv]
  grind

/-- When half of the charge Cs·Vs has passed through the gap, the spark current given by Ohm's law and Toepler's law is Cs·Vs²/(4·ks·ds). -/
theorem spark_current_at_half_charge (Cs Vs ks ds : ℝ) (hCs : 0 < Cs) (hVs : 0 < Vs) (hks : 0 < ks) (hds : 0 < ds) :
    Cs * Vs / 2 * (Vs - Cs * Vs / 2 / Cs) / (ks * ds) = Cs * Vs ^ 2 / (4 * ks * ds) := by
  field_simp
  ring

end SparkDischargeOfACapacitorUnder
